import Mathlib

/-!
# Tungsten Balance in Copper under W⁺ Implantation

Tungsten ions are implanted into initially pure copper. Every ion stops in the target, and tungsten leaves only by sputtering. Each incident ion ejects on average 1 + k atoms, copper and tungsten together, so k > 0 is the total sputtering yield minus one. The ejection probability per surface atom is r times as large for tungsten as for copper, with r > 0. The atomic fraction of tungsten in the surface layer from which atoms are ejected is x. In the steady state, where as much tungsten leaves as arrives, this fraction is 1/(1 + r k).
-/

open Real

namespace TungstenBalanceInCopperUnderW

/-- If the surface ratio of tungsten to copper atoms is 1/(r(1 + k)), the mean number of tungsten atoms ejected per incident ion is (1 + k)/(2 + k). -/
theorem tungsten_ejected_per_ion_at_ratio_one_over_r_times_yield (k r : ℝ) (hk : 0 < k) (hr : 0 < r) :
    (1 + k) * r * (1 / (r * (1 + k))) / (1 + r * (1 / (r * (1 + k)))) = (1 + k) / (2 + k) := by
  field_simp
  ring

/-- The derivative of the steady tungsten fraction 1/(1 + r k) with respect to r, at fixed k, is −k/(1 + r k)². -/
theorem deriv_steady_tungsten_fraction_wrt_relative_ejection_probability (k r : ℝ) (hk : 0 < k) (hr : 0 < r) :
    deriv (fun r ↦ 1 / (1 + r * k)) r = (-k) / (1 + r * k) ^ 2 := by
  have hder : HasDerivAt (fun r ↦ 1 / (1 + r * k)) _ r :=
    (hasDerivAt_const _ 1).fun_div (((hasDerivAt_id' _).mul_const k).const_add 1) (by positivity)
  rw [hder.deriv]
  ring

/-- At tungsten fraction x, the one tungsten atom that arrives per ion minus the mean number ejected equals (1 − (1 + r k)x)/(1 − x + r x). -/
theorem net_tungsten_gain_per_ion_eq (k r x : ℝ) (hk : 0 < k) (hr : 0 < r) (hx : 0 < x) (hne : 1 - x + r * x ≠ 0) :
    1 - (1 + k) * r * x / (1 - x + r * x) = (1 - (1 + r * k) * x) / (1 - x + r * x) := by
  field_simp
  ring

end TungstenBalanceInCopperUnderW
